import Mathlib

/-!
# Equivalent aspect ratio of a feature coated by adsorption

A feature of uniform cross-section, closed at its bottom, is coated by irreversible Langmuir adsorption from a gas whose molecules collide only with the walls. LL is its depth, pp its perimeter, AA its open area and vb the mean molecular speed. The diffusivity is assumed to be D = vb·d/3 with the hydraulic diameter d = 4·AA/pp. The equivalent aspect ratio is a = LL·pp/(4·AA). For a round hole, dd is the diameter.

Exposure is the number of impacts per area divided by the saturation uptake per area. G(a) = 1 + 19a/4 + 3a²/2 bounds the reservoir exposure minus the bottom exposure from above. r is a depth-to-width ratio. g = 3s(1 − ε)/2, with initial sticking probability s and final uncovered fraction ε at the bottom.
-/

open Real

namespace EquivalentAspectRatioOfAFeature

/-- In the balance for the exposure, with height measured in units of the depth, the coefficient of the coverage is pp·LL²·vb/(4·AA·D). It equals 3a². -/
theorem coverage_coefficient_eq_three_aspect_ratio_sq (LL pp AA vb : ℝ) (hLL : 0 < LL) (hpp : 0 < pp) (hAA : 0 < AA) (hvb : 0 < vb) :
    pp * LL ^ 2 * vb / (4 * AA * (vb * (4 * AA / pp) / 3)) = 3 * (LL * pp / (4 * AA)) ^ 2 := by
  field_simp

/-- For a round hole with perimeter π·dd and open area π·dd²/4, the equivalent aspect ratio is the depth divided by the diameter. -/
theorem round_hole_aspect_ratio_eq_depth_div_diameter (dd LL : ℝ) (hdd : 0 < dd) (hLL : 0 < LL) :
    LL * π * dd / (4 * π * dd ^ 2 / 4) = LL / dd := by
  field_simp

/-- The largest weight of the coverage in the integral for the exposure difference, 4a + 3a², is multiplied by √(π/g)/(2a), the value of the integral of exp(−g·a²·η²) over η from 0 to ∞. The product is (2 + 3a/2)·√(π/g). -/
theorem max_weight_mul_gaussian_integral_value (a g : ℝ) (ha : 0 < a) (hg : 0 < g) :
    (4 * a + 3 * a ^ 2) * √(π / g) / (2 * a) = (2 + 3 * a / 2) * √(π / g) := by
  field_simp
  ring

/-- Four times the bound G(r/2) of a long trench exceeds the bound G(r) of a round hole with the same depth-to-width ratio r by exactly 3 + 19r/4. -/
theorem four_mul_trench_bound_sub_hole_bound (r : ℝ) (hr : 0 < r) :
    4 * (1 + 19 * (r / 2) / 4 + 3 * (r / 2) ^ 2 / 2) - (1 + 19 * r / 4 + 3 * r ^ 2 / 2) = 3 + 19 * r / 4 := by
  ring

end EquivalentAspectRatioOfAFeature
